import Mathlib

/-!
# Stick-zone displacement and cubic friction loss of a spherical contact in partial slip

A spherical tip is pressed on a flat pad and driven along x by an oscillating tangential force of amplitude Qs. Both bodies are isotropic elastic half-spaces with shear modulus Gs and Poisson ratio nus. Motion is quasi-static, with Coulomb friction; the sliding force Fs (friction coefficient times normal force) exceeds Qs. The contact radius is ar, the stick radius is s·ar, and x, y are surface coordinates from the contact centre. The initial tangential stiffness is k = 4·Gs·ar/(2 − nus).

Taken as given: a traction κ√(b² − x² − y²) on a disc of radius b displaces points within it along x by πκ[4(2 − nus)b² − (4 − 3·nus)x² − (4 − nus)y²]/(32·Gs). The Cattaneo–Mindlin traction is the difference of two such tractions, with b = ar and b = s·ar, and κ = 3·Fs/(2π·ar³). The leading small-amplitude energy loss per cycle is 2·Qs³/(9·k·Fs).
-/

open Real

namespace StickZoneDisplacementAndCubicFriction

/-- Twice the difference of the displacement expressions for the discs of radii ar and s·ar, which is the relative displacement of the two bodies along x in the stick zone, equals 3·Fs·(1 − s²)/(2k), independent of x and y. -/
theorem stick_zone_relative_displacement_uniform (x y ar Gs Fs s nus : ℝ) (har : 0 < ar) (hGs : 0 < Gs) (hFs : 0 < Fs) (hs : 0 < s)
    (hnus : 0 < nus) (hne : 2 * (4 * Gs * ar / (2 - nus)) ≠ 0) (hne1 : 2 - nus ≠ 0) :
    2 * (π * (3 * Fs / (2 * π * ar ^ 3)) / (32 * Gs) * (4 * (2 - nus) * ar ^ 2 - (4 - 3 * nus) * x ^ 2 - (4 - nus) * y ^ 2) - π * (3 * Fs / (2 * π * ar ^ 3)) / (32 * Gs) * (4 * (2 - nus) * (s * ar) ^ 2 - (4 - 3 * nus) * x ^ 2 - (4 - nus) * y ^ 2)) = 3 * Fs * (1 - s ^ 2) / (2 * (4 * Gs * ar / (2 - nus))) := by
  field_simp
  ring

/-- With the stiffness k = 4·Gs·ar/(2 − nus), the cubic term 2·Qs³/(9·k·Fs) of the loss per cycle equals (2 − nus)·Qs³/(18·Fs·ar·Gs). -/
theorem cubic_loss_in_terms_of_elastic_constants (ar Gs Fs Qs nus : ℝ) (har : 0 < ar) (hGs : 0 < Gs) (hFs : 0 < Fs) (hQs : 0 < Qs)
    (hnus : 0 < nus) (hne : 9 * (4 * Gs * ar / (2 - nus)) * Fs ≠ 0) (hne1 : 2 - nus ≠ 0) :
    2 * Qs ^ 3 / (9 * (4 * Gs * ar / (2 - nus)) * Fs) = (2 - nus) * Qs ^ 3 / (18 * Fs * ar * Gs) := by
  field_simp
  ring

end StickZoneDisplacementAndCubicFriction
